import Mathlib

/-!
# Bond counts and joining costs for cubes of a model Au–Ni alloy

A model Au–Ni alloy occupies a rigid fcc lattice, cut to a cube with free faces. Each unlike nearest-neighbour pair costs an energy w > 0, so any bond costs at most w. L is the cube's edge length counted in conventional cells, a power of 2 in the model and any positive real number in the theorems. The cube has N = 4L³ sites and 6L(2L − 1)² nearest-neighbour bonds, against six bonds per site in the bulk; these counts are taken as given. Eight such cubes join into one of edge 2L. The symbol y is the greatest height of the free energy of mixing per site of the cube of edge L, plotted against nickel fraction, above its lower convex hull. The theorems are algebraic steps in bounding the energy cost of joining cubes and the change of this height when the edge doubles.
-/

open Real

namespace BondCountsAndJoiningCostsFor

/-- The 6L(2L − 1)² bonds of a cube with free faces fall short of the bulk count 6N = 6·4L³ by 24L² − 6L. -/
theorem bond_deficit_of_free_cube (L : ℝ) (hL : 0 < L) :
    6 * 4 * L ^ 3 - 6 * L * (2 * L - 1) ^ 2 = 24 * L ^ 2 - 6 * L := by
  ring

/-- An energy w for each of 24L² bonds, the bound on a cube's bond deficit, amounts to 6w/L per site when divided among its 4L³ sites. -/
theorem surface_cost_bound_per_site (L w : ℝ) (hL : 0 < L) (hw : 0 < w) :
    24 * L ^ 2 * w / (4 * L ^ 3) = 6 * w / L := by
  field_simp
  ring

/-- A cube of edge 2L has 96L² − 36L more bonds than eight separate cubes of edge L. -/
theorem bonds_added_by_joining_eight_cubes (L : ℝ) (hL : 0 < L) :
    6 * (2 * L) * (4 * L - 1) ^ 2 - 8 * 6 * L * (2 * L - 1) ^ 2 = 96 * L ^ 2 - 36 * L := by
  ring

/-- The bound 96wL² on the cost of joining eight cubes equals 3w/L per site when divided among the 8·4L³ sites of the doubled cube. -/
theorem eight_cube_joining_cost_bound_per_site (L w : ℝ) (hL : 0 < L) (hw : 0 < w) :
    96 * w * L ^ 2 / (8 * 4 * L ^ 3) = 3 * w / L := by
  field_simp
  ring

/-- One eighth of the height y above the convex hull plus the joining cost bound 3w/L per site, multiplied together by the doubled edge 2L, equals Ly/4 + 6w. -/
theorem hull_height_and_joining_cost_times_doubled_edge (L w y : ℝ) (hL : 0 < L) (hw : 0 < w) (hy : 0 < y) :
    2 * L * (y / 8 + 3 * w / L) = L * y / 4 + 6 * w := by
  field_simp
  ring

end BondCountsAndJoiningCostsFor
